import Mathlib

/-!
# Vortex loops on a tetrahedron and the inverted temperature of the dual XY model

A lattice superconductor with frozen order-parameter amplitude (Villain form) reduces to a sum over vortex loops, which is dual to an XY model.

On one tetrahedron, the vorticities v₁, v₂, v₃, v₄ through the four outward-oriented faces obey v₁ + v₂ + v₃ + v₄ = 0. With x = v₁ + v₂, y = v₁ + v₃ and z = v₁ + v₄, the vorticity is v = ½(x + y + z, x − y − z, −x + y − z, −x − y + z).

The dual temperature τ is proportional to 1/T, where T is the superconductor's temperature. On the infinite cubic lattice a continuous transition is assumed at T = T_c, corresponding to τ = τ_c. The symbol tt is the reduced temperature T/T_c − 1, so the dual reduced temperature τ/τ_c − 1 is 1/(1 + tt) − 1.
-/

open Real

namespace VortexLoopsOnATetrahedronAnd

/-- For all real x, y, z, the vorticity v = ½(x + y + z, x − y − z, −x + y − z, −x − y + z) on the four faces of the tetrahedron has squared norm x² + y² + z². -/
theorem tetrahedron_vorticity_norm_sq_eq_sum_of_squares (x y z : ℝ) :
    ((x + y + z) ^ 2 + (x - y - z) ^ 2 + ((-x) + y - z) ^ 2 + ((-x) - y + z) ^ 2) / 4 = x ^ 2 + y ^ 2 + z ^ 2 := by
  ring

/-- Above the critical temperature (tt > 0), the dual reduced temperature 1/(1 + tt) − 1 equals −tt/(1 + tt). -/
theorem dual_reduced_temperature_above_tc (tt : ℝ) (htt : 0 < tt) :
    1 / (1 + tt) - 1 = (-tt) / (1 + tt) := by
  field_simp
  ring

end VortexLoopsOnATetrahedronAnd
